import Mathlib

/-!
# Sequential and simultaneous two-electron reduction of Cu(II)

Cu(II) is reduced to Cu(0) at a metal electrode, either through Cu(I) in two one-electron steps or by simultaneous transfer of two electrons. After transfer of n electrons the copper charge number is 2 − n. A collective solvent coordinate x has the free energy kc·x²/2 and couples to this charge through −gc·(2 − n)·x, with kc and gc positive.

Both one-electron steps have the reorganisation energy lam = gc²/(2·kc). Cu(II) and Cu(0) have equal free energies, and Cu(I) lies D > 0 above them. Electrons come from the Fermi level, and transfer occurs where the solvent free-energy surfaces of the initial and final states cross. Lowering of the barrier by electronic coupling is neglected.
-/

open Real

namespace SequentialAndSimultaneousTwoElectronReduction

/-- The solvent free energy plus its coupling to the copper charge equals a parabola in the reduced coordinate 2 − kc·x/gc, centred at the number n of transferred electrons, minus a term independent of x. -/
theorem solvent_free_energy_complete_square (gc kc x n : ℝ) (hgc : 0 < gc) (hkc : 0 < kc) :
    kc * x ^ 2 / 2 - gc * (2 - n) * x = gc ^ 2 / (2 * kc) * (2 - kc * x / gc - n) ^ 2 - gc ^ 2 * (2 - n) ^ 2 / (2 * kc) := by
  field_simp
  ring

/-- The free energy D of Cu(I) plus the height (lam − D)²/(4·lam) of the second crossing above Cu(I) equals the height (lam + D)²/(4·lam) of the first crossing above Cu(II). -/
theorem sequential_crossings_equal_height (lam D : ℝ) (hlam : 0 < lam) (hD : 0 < D) :
    D + (lam - D) ^ 2 / (4 * lam) = (lam + D) ^ 2 / (4 * lam) := by
  field_simp
  ring

/-- The crossing height lam of the simultaneous transfer exceeds the crossing height (lam + D)²/(4·lam) of the sequential route by (lam − D)·(3·lam + D)/(4·lam), where a negative value means that it lies lower. -/
theorem simultaneous_sub_sequential_crossing_height (lam D : ℝ) (hlam : 0 < lam) (hD : 0 < D) :
    lam - (lam + D) ^ 2 / (4 * lam) = (lam - D) * (3 * lam + D) / (4 * lam) := by
  field_simp
  ring

end SequentialAndSimultaneousTwoElectronReduction
